import Mathlib

/-!
# Hartree–Fock and CIS energies in a two-site model of ethylene

Ethylene's two π electrons are described by the Pariser–Parr–Pople model on two orthonormal orbitals, with hopping element −t, on-site repulsion U and intersite term V(n₁−1)(n₂−1), where n₁, n₂ are site occupations and t, U, V are positive. Restricted Hartree–Fock fills the bonding orbital g (one-electron energy −t − V) and leaves the antibonding orbital u (one-electron energy t − V) empty. The Coulomb integral is J = (gg|gg) = (gg|uu) = (U + V)/2, the exchange integral K = (gu|gu) = (U − V)/2. Taken as premises are the orbital energies eg = −t + K of g and eu = t + J of u, and the Hartree–Fock total energy E0 = −2t + K. Configuration interaction singles (CIS) gives excitation energies 2t + K (singlet) and 2t − K (triplet). The theorems are algebraic identities among these expressions.
-/

open Real

namespace HartreeFockAndCisEnergiesIn

/-- The bonding orbital energy −t + K equals the one-electron energy −t − V plus the Coulomb integral J. -/
theorem bonding_orbital_energy_eq_one_electron_plus_coulomb (t U V J K eg : ℝ) (ht : 0 < t) (hU : 0 < U) (hV : 0 < V) (eJ : J = (U + V) / 2)
    (eK : K = (U - V) / 2) (eeg : eg = (-t) + K) :
    eg = (-t) - V + J := by
  subst eeg eK eJ
  ring

/-- The Hartree–Fock energy E0 plus the CIS triplet excitation energy 2t − K equals zero. -/
theorem cis_triplet_total_energy_eq_zero (t U V K E0 : ℝ) (ht : 0 < t) (hU : 0 < U) (hV : 0 < V) (eK : K = (U - V) / 2)
    (eE0 : E0 = (-2) * t + K) :
    E0 + 2 * t - K = 0 := by
  subst eE0 eK
  ring

end HartreeFockAndCisEnergiesIn
